import Mathlib

/-!
# Nitride growth on silicon with loss of nitrogen in the film

A nitride film of thickness x grows on silicon. Mobile nitrogen diffuses with diffusivity Da from the outer surface (z = 0), where its concentration is held at Ca, to the absorbing silicon interface (z = x). In the film it is lost at the rate k times its concentration, and La = √(Da/k). The profile steady at fixed thickness is Ca·sinh((x − z)/La)/sinh(x/La). Fluxes toward the silicon are positive. The motion of the interface adds a correction to this profile, written with X = x/La.

The loss occurs at traps: a vacant trap captures a nitrogen atom, and a second atom reacts with the trapped one to form N₂, which vacates the trap. At the outer surface, b is the rate of capture per vacant trap and equally of recombination per occupied trap, occ is the occupied fraction of traps, and s is the time since all were vacant.
-/

open Real

namespace NitrideGrowthOnSiliconWithLoss

/-- The steady concentration profile takes the value Ca at the outer surface. -/
theorem steady_profile_at_outer_surface (x La Ca : ℝ) (hx : 0 < x) (hLa : 0 < La) (hCa : 0 < Ca) :
    Ca * sinh ((x - 0) / La) / sinh (x / La) = Ca := by
  field_simp
  ring

/-- For the steady profile, the diffusion flux of nitrogen into the film at the outer surface is Da·Ca·cosh(x/La)/(La·sinh(x/La)). -/
theorem flux_entering_at_outer_surface (x La Da Ca : ℝ) (hx : 0 < x) (hLa : 0 < La) (hDa : 0 < Da) (hCa : 0 < Ca) :
    (-Da) * deriv (fun z ↦ Ca * sinh ((x - z) / La) / sinh (x / La)) 0 = Da * Ca * cosh (x / La) / (La * sinh (x / La)) := by
  have hder : HasDerivAt (fun z ↦ Ca * sinh ((x - z) / La) / sinh (x / La)) _ 0 :=
    ((((hasDerivAt_id' _).const_sub x).div_const La).sinh.const_mul Ca).div_const (sinh (x / La))
  rw [hder.deriv]
  ring

/-- For the steady profile, the diffusion flux of nitrogen at the silicon interface is Da·Ca/(La·sinh(x/La)). -/
theorem flux_at_silicon_interface (x La Da Ca : ℝ) (hx : 0 < x) (hLa : 0 < La) (hDa : 0 < Da) (hCa : 0 < Ca) :
    (-Da) * deriv (fun z ↦ Ca * sinh ((x - z) / La) / sinh (x / La)) x = Da * Ca / (La * sinh (x / La)) := by
  have hder : HasDerivAt (fun z ↦ Ca * sinh ((x - z) / La) / sinh (x / La)) _ x :=
    ((((hasDerivAt_id' _).const_sub x).div_const La).sinh.const_mul Ca).div_const (sinh (x / La))
  rw [hder.deriv]
  simp
  ring

/-- The first-order correction to the steady profile for the motion of the interface is zero at the silicon interface. -/
theorem first_order_profile_correction_vanishes_at_interface (X : ℝ) (hX : 0 < X) :
    (X * cosh X - X * cosh X / sinh X * sinh X) / (2 * (sinh X) ^ 3) = 0 := by
  field_simp
  ring

/-- The occupied fraction (1 − exp(−2·b·s))/2 changes in time at the rate of capture by vacant traps minus the rate of recombination at occupied traps. -/
theorem trap_occupation_satisfies_rate_equation (s b occ : ℝ) (hs : 0 < s) (hb : 0 < b) (eocc : occ = (1 - exp ((-2) * b * s)) / 2) :
    deriv (fun s ↦ (1 - exp ((-2) * b * s)) / 2) s = b * (1 - occ) - b * occ := by
  subst eocc
  have hder : HasDerivAt (fun s ↦ (1 - exp ((-2) * b * s)) / 2) _ s :=
    (((hasDerivAt_id' _).const_mul ((-2) * b)).exp.const_sub 1).div_const 2
  rw [hder.deriv]
  ring

end NitrideGrowthOnSiliconWithLoss
